# Unitaries with $UV=\omega VU$: every eigenvalue of $U+U^\dagger+V+V^\dagger$ obeys $|E|\le 4-|1-\omega|^2/8$

The Pauli matrices $U=\sigma_z$ and $V=\sigma_x$ satisfy $UV=-VU$, so no nonzero vector is fixed by both, and $H=U+U^\dagger+V+V^\dagger=2(\sigma_z+\sigma_x)$ has eigenvalues $\pm2\sqrt2$, short of the values $\pm4$ that the commuting choices $U=V=\pm1$ reach. The Lean file below shows that the same happens for all unitary matrices with $UV=\omega VU$ and a complex number $\omega\ne1$: every eigenvalue $E$ of $H$ satisfies $|E|\le 4-|1-\omega|^2/8<4$.

```lean
import Mathlib

open Matrix
open scoped InnerProductSpace

namespace HofstadterBandEdge

/-- The sum `H = U + star U + V + star V` for two elements `U`, `V` of a star ring. -/
def hofstadter {A : Type*} [Ring A] [StarRing A] (U V : A) : A :=
  U + star U + V + star V

variable {F : Type*} [NormedAddCommGroup F] [InnerProductSpace ℂ F] [CompleteSpace F]

/-- The expectation of the hopping `U + U†` for unitary `U` is `2‖x‖² - ‖Ux - x‖²`. -/
theorem hop_expectation {U : F →L[ℂ] F} (hU : U ∈ unitary (F →L[ℂ] F)) (x : F) :
    ⟪x, U x⟫_ℂ + ⟪x, (star U) x⟫_ℂ = ((2 * ‖x‖ ^ 2 - ‖U x - x‖ ^ 2 : ℝ) : ℂ) := by
  have h1 : ⟪x, (star U) x⟫_ℂ = ⟪U x, x⟫_ℂ := by
    rw [ContinuousLinearMap.star_eq_adjoint, ContinuousLinearMap.adjoint_inner_right]
  have h2 := norm_sub_sq (𝕜 := ℂ) (U x) x
  rw [ContinuousLinearMap.norm_map_of_mem_unitary hU x] at h2
  simp only [RCLike.re_to_complex] at h2
  rw [h1, ← inner_conj_symm x (U x), add_comm, Complex.add_conj]
  congr 1
  linarith

/-- The energy expectation is `4‖x‖²` minus the squared displacements of the state under the two
unitary operators `U` and `V`. -/
theorem energy_deficit {U V : F →L[ℂ] F} (hU : U ∈ unitary (F →L[ℂ] F))
    (hV : V ∈ unitary (F →L[ℂ] F)) (x : F) :
    ⟪x, hofstadter U V x⟫_ℂ
      = ((4 * ‖x‖ ^ 2 - ‖U x - x‖ ^ 2 - ‖V x - x‖ ^ 2 : ℝ) : ℂ) := by
  have happ : hofstadter U V x = U x + (star U) x + V x + (star V) x := rfl
  have h1 := hop_expectation hU x
  have h2 := hop_expectation hV x
  rw [happ, inner_add_right, inner_add_right, inner_add_right]
  push_cast at h1 h2 ⊢
  linear_combination h1 + h2

/-- For unitary `U` and `V`, a state satisfies `Hx = 4x` exactly when it is invariant under both `U`
and `V`. -/
theorem band_edge_iff {U V : F →L[ℂ] F} (hU : U ∈ unitary (F →L[ℂ] F))
    (hV : V ∈ unitary (F →L[ℂ] F)) (x : F) :
    hofstadter U V x = (4 : ℂ) • x ↔ U x = x ∧ V x = x := by
  constructor
  · intro hx
    have hxx : ⟪x, x⟫_ℂ = ((‖x‖ ^ 2 : ℝ) : ℂ) :=
      (inner_self_eq_norm_sq_to_K (𝕜 := ℂ) x).trans (Complex.ofReal_pow ‖x‖ 2).symm
    have h := energy_deficit hU hV x
    rw [hx, inner_smul_right, hxx] at h
    have h' : 4 * ‖x‖ ^ 2 = 4 * ‖x‖ ^ 2 - ‖U x - x‖ ^ 2 - ‖V x - x‖ ^ 2 :=
      Complex.ofReal_injective (by rw [← h]; push_cast; ring)
    -- both squared displacements vanish
    have ha : ‖U x - x‖ ^ 2 = 0 := by
      linarith [sq_nonneg ‖U x - x‖, sq_nonneg ‖V x - x‖]
    have hb : ‖V x - x‖ ^ 2 = 0 := by
      linarith [sq_nonneg ‖U x - x‖, sq_nonneg ‖V x - x‖]
    exact ⟨sub_eq_zero.mp (norm_eq_zero.mp ((pow_eq_zero_iff two_ne_zero).mp ha)),
      sub_eq_zero.mp (norm_eq_zero.mp ((pow_eq_zero_iff two_ne_zero).mp hb))⟩
  · rintro ⟨h1, h2⟩
    have aux : ∀ W ∈ unitary (F →L[ℂ] F), W x = x → (star W) x = x := by
      intro W hW hWx
      have h : star W * W = 1 := hW.1
      calc (star W) x = (star W) (W x) := by rw [hWx]
        _ = (star W * W) x := rfl
        _ = x := by rw [h]; rfl
    have happ : hofstadter U V x = U x + (star U) x + V x + (star V) x := rfl
    rw [happ, aux U hU h1, aux V hV h2, h1, h2]
    module

/-- If `UV = ωVU`, the summed displacements of any vector under the two unitary operators are at
least `|1 - ω| ‖x‖ / 2`. -/
theorem flux_defect {U V : F →L[ℂ] F} {ω : ℂ} (hU : U ∈ unitary (F →L[ℂ] F))
    (hV : V ∈ unitary (F →L[ℂ] F)) (hc : U * V = ω • (V * U)) (x : F) :
    ‖1 - ω‖ * ‖x‖ ≤ 2 * (‖U x - x‖ + ‖V x - x‖) := by
  have nU := ContinuousLinearMap.norm_map_of_mem_unitary hU
  have nV := ContinuousLinearMap.norm_map_of_mem_unitary hV
  have h : U (V x) = ω • V (U x) := DFunLike.congr_fun hc x
  -- walk around the plaquette: four small steps
  have key : (1 - ω) • V (U x) = V (U x - x) + (V x - x) - (U x - x) - U (V x - x) := by
    rw [map_sub, map_sub, h]
    module
  have hn : ‖1 - ω‖ * ‖x‖ = ‖(1 - ω) • V (U x)‖ := by rw [norm_smul, nV, nU]
  have t1 := norm_sub_le (V (U x - x) + (V x - x) - (U x - x)) (U (V x - x))
  have t2 := norm_sub_le (V (U x - x) + (V x - x)) (U x - x)
  have t3 := norm_add_le (V (U x - x)) (V x - x)
  have e1 := nU (V x - x)
  have e2 := nV (U x - x)
  rw [hn, key]
  linarith

/-- For unitary `U` and `V` with `UV = ωVU`, the real part of `⟪x, Hx⟫` is at most `(4 - |1 - ω|²/8)
‖x‖²`. -/
theorem expectation_re_le {U V : F →L[ℂ] F} {ω : ℂ} (hU : U ∈ unitary (F →L[ℂ] F))
    (hV : V ∈ unitary (F →L[ℂ] F)) (hc : U * V = ω • (V * U)) (x : F) :
    (⟪x, hofstadter U V x⟫_ℂ).re ≤ (4 - ‖1 - ω‖ ^ 2 / 8) * ‖x‖ ^ 2 := by
  rw [energy_deficit hU hV, Complex.ofReal_re]
  have hsq := pow_le_pow_left₀ (by positivity) (flux_defect hU hV hc x) 2
  nlinarith [sq_nonneg (‖U x - x‖ - ‖V x - x‖)]

/-- For unitary `U` and `V` with `UV = ωVU`, `⟪x, Hx⟫` has absolute value at most `(4 - |1 - ω|²/8)
‖x‖²`. -/
theorem expectation_norm_le {U V : F →L[ℂ] F} {ω : ℂ} (hU : U ∈ unitary (F →L[ℂ] F))
    (hV : V ∈ unitary (F →L[ℂ] F)) (hc : U * V = ω • (V * U)) (x : F) :
    ‖⟪x, hofstadter U V x⟫_ℂ‖ ≤ (4 - ‖1 - ω‖ ^ 2 / 8) * ‖x‖ ^ 2 := by
  -- the pair (-U, -V) carries the same flux and reverses the sign of H
  have hneg : ∀ W ∈ unitary (F →L[ℂ] F), -W ∈ unitary (F →L[ℂ] F) := by
    intro W hW
    show star (-W) * (-W) = 1 ∧ (-W) * star (-W) = 1
    rw [star_neg, neg_mul_neg, neg_mul_neg]
    exact hW
  have hc' : (-U) * (-V) = ω • ((-V) * (-U)) := by rw [neg_mul_neg, neg_mul_neg, hc]
  have hH : hofstadter (-U) (-V) = -hofstadter U V := by
    simp only [hofstadter, star_neg]
    abel
  have happ : (-hofstadter U V) x = -(hofstadter U V x) := rfl
  have h1 := expectation_re_le hU hV hc x
  have h2 := expectation_re_le (hneg U hU) (hneg V hV) hc' x
  obtain ⟨r, hr⟩ : ∃ r : ℝ, ⟪x, hofstadter U V x⟫_ℂ = (r : ℂ) := ⟨_, energy_deficit hU hV x⟩
  rw [hH, happ, inner_neg_right, hr, Complex.neg_re, Complex.ofReal_re] at h2
  rw [hr, Complex.ofReal_re] at h1
  rw [hr, Complex.norm_real, Real.norm_eq_abs, abs_le]
  constructor <;> linarith

/-- On any complex Hilbert space, for unitary `U` and `V` with `UV = ωVU`, every eigenvalue of `H`
satisfies `|E| ≤ 4 - |1 - ω|²/8`. -/
theorem eigenvalue_norm_le {U V : F →L[ℂ] F} {ω E : ℂ} (hU : U ∈ unitary (F →L[ℂ] F))
    (hV : V ∈ unitary (F →L[ℂ] F)) (hc : U * V = ω • (V * U)) {x : F} (hx0 : x ≠ 0)
    (hx : hofstadter U V x = E • x) : ‖E‖ ≤ 4 - ‖1 - ω‖ ^ 2 / 8 := by
  have hxx : ⟪x, x⟫_ℂ = ((‖x‖ ^ 2 : ℝ) : ℂ) :=
    (inner_self_eq_norm_sq_to_K (𝕜 := ℂ) x).trans (Complex.ofReal_pow ‖x‖ 2).symm
  have h := expectation_norm_le hU hV hc x
  rw [hx, inner_smul_right, hxx, norm_mul, Complex.norm_real, Real.norm_eq_abs,
    abs_of_nonneg (sq_nonneg _)] at h
  exact le_of_mul_le_mul_right h (pow_pos (norm_pos_iff.mpr hx0) 2)

/-- For unitary matrices with `UV = ωVU` and `ω ≠ 1`, every eigenvalue of
`U + U† + V + V†` satisfies `|E| ≤ 4 - |1 - ω|²/8` and `|E| < 4`. -/
theorem matrix_eigenvalue_lt_four {n : Type*} [Fintype n] [DecidableEq n]
    {U V : Matrix n n ℂ} {ω E : ℂ} (hU : U ∈ unitaryGroup n ℂ) (hV : V ∈ unitaryGroup n ℂ)
    (hc : U * V = ω • (V * U)) (hω : ω ≠ 1) {x : n → ℂ} (hx0 : x ≠ 0)
    (hx : (U + Uᴴ + V + Vᴴ) *ᵥ x = E • x) :
    ‖E‖ ≤ 4 - ‖1 - ω‖ ^ 2 / 8 ∧ ‖E‖ < 4 := by
  -- view matrices as operators on Euclidean space
  let φ := Matrix.toEuclideanCLM (n := n) (𝕜 := ℂ)
  have hu : ∀ W ∈ unitaryGroup n ℂ,
      φ W ∈ unitary (EuclideanSpace ℂ n →L[ℂ] EuclideanSpace ℂ n) := by
    intro W hW
    have h1 : star W * W = 1 := hW.1
    have h2 : W * star W = 1 := hW.2
    show star (φ W) * φ W = 1 ∧ φ W * star (φ W) = 1
    refine ⟨?_, ?_⟩
    · rw [← map_star φ, ← map_mul φ, h1, map_one]
    · rw [← map_star φ, ← map_mul φ, h2, map_one]
  have hc' : φ U * φ V = ω • (φ V * φ U) := by
    rw [← map_mul φ, ← map_mul φ, hc, map_smul]
  have hH : hofstadter (φ U) (φ V) = φ (hofstadter U V) := by
    simp only [hofstadter, map_add, map_star]
  have hx' : hofstadter U V *ᵥ x = E • x := hx
  have hact : φ (hofstadter U V) (WithLp.toLp 2 x) = WithLp.toLp 2 (hofstadter U V *ᵥ x) := by
    rfl
  have hne : (WithLp.toLp 2 x : EuclideanSpace ℂ n) ≠ 0 :=
    fun h => hx0 (congrArg WithLp.ofLp h)
  have hb : ‖E‖ ≤ 4 - ‖1 - ω‖ ^ 2 / 8 :=
    eigenvalue_norm_le (hu U hU) (hu V hV) hc' hne (by rw [hH, hact, hx']; rfl)
  have hpos : 0 < ‖1 - ω‖ ^ 2 := pow_pos (norm_pos_iff.mpr (sub_ne_zero.mpr hω.symm)) 2
  exact ⟨hb, by linarith⟩

/-- For the commuting choices `U = V = 1` and `U = V = -1`, the Hamiltonian acts on every
vector as `4` and `-4` respectively. -/
theorem zero_flux_edges {n : Type*} [Fintype n] [DecidableEq n] (x : n → ℂ) :
    hofstadter (1 : Matrix n n ℂ) 1 *ᵥ x = (4 : ℂ) • x ∧
      hofstadter (-1 : Matrix n n ℂ) (-1) *ᵥ x = (-4 : ℂ) • x := by
  constructor
  · simp only [hofstadter, star_one, Matrix.add_mulVec, Matrix.one_mulVec]
    module
  · simp only [hofstadter, star_neg, star_one, Matrix.add_mulVec, Matrix.neg_mulVec,
      Matrix.one_mulVec]
    module

/-- The four-site clock matrix `diag(1, i, -1, -i)`. -/
def clock4 : Matrix (Fin 4) (Fin 4) ℂ :=
  !![1, 0, 0, 0; 0, Complex.I, 0, 0; 0, 0, -1, 0; 0, 0, 0, -Complex.I]

/-- The cyclic shift on four sites. -/
def shift4 : Matrix (Fin 4) (Fin 4) ℂ :=
  !![0, 0, 0, 1; 1, 0, 0, 0; 0, 1, 0, 0; 0, 0, 1, 0]

/-- The four-site clock and shift matrices are unitary and satisfy `UV = ωVU` with
`ω = i ≠ 1`. -/
theorem clock_shift_witness :
    clock4 ∈ unitaryGroup (Fin 4) ℂ ∧ shift4 ∈ unitaryGroup (Fin 4) ℂ ∧
      clock4 * shift4 = Complex.I • (shift4 * clock4) ∧ Complex.I ≠ 1 := by
  refine ⟨?_, ?_, ?_, ?_⟩
  · rw [Matrix.mem_unitaryGroup_iff]
    ext i j
    fin_cases i <;> fin_cases j <;> simp [clock4, Matrix.mul_apply, Fin.sum_univ_succ]
  · rw [Matrix.mem_unitaryGroup_iff]
    ext i j
    fin_cases i <;> fin_cases j <;> simp [shift4, Matrix.mul_apply, Fin.sum_univ_succ]
  · ext i j
    fin_cases i <;> fin_cases j <;>
      simp [clock4, shift4, Matrix.mul_apply, Fin.sum_univ_succ]
  · intro h
    simpa using congrArg Complex.im h

end HofstadterBandEdge
```

```lean
#print axioms HofstadterBandEdge.band_edge_iff
-- 'HofstadterBandEdge.band_edge_iff' depends on axioms: [propext, Classical.choice, Quot.sound]
#print axioms HofstadterBandEdge.matrix_eigenvalue_lt_four
-- 'HofstadterBandEdge.matrix_eigenvalue_lt_four' depends on axioms: [propext, Classical.choice, Quot.sound]
#print axioms HofstadterBandEdge.zero_flux_edges
-- 'HofstadterBandEdge.zero_flux_edges' depends on axioms: [propext, Classical.choice, Quot.sound]
```

## The eigenvalue bounds in words

The definition `hofstadter U V` is the sum `U + star U + V + star V` in any ring with a star operation. It is used in two settings. For bounded operators `F →L[ℂ] F` on a complex Hilbert space $F$, `star` is the adjoint, and completeness of $F$ is what makes the adjoint available. For matrices, `star` is the conjugate transpose, also written `Uᴴ`. Membership in `unitary` or `unitaryGroup` means $W^\dagger W=WW^\dagger=1$ for the member $W$. The bracket `⟪x, y⟫_ℂ` is antilinear in its first slot, as in Dirac notation, and `‖E‖` of a complex number is its modulus.

The theorem `matrix_eigenvalue_lt_four` takes unitary matrices $U,V$ whose rows and columns are labelled by a finite type `n`, a complex $\omega\neq1$ with $UV=\omega VU$, and a vector $x\ne0$ with $Hx=Ex$. It concludes both $|E|\le 4-|1-\omega|^2/8$ and $|E|<4$. The eigenvalue $E$ is allowed to be complex, so reality is not assumed. The condition $x\neq0$ excludes the empty index type. For $1\times1$ matrices the relation forces $\omega=1$, so the Pauli pair above has the smallest size at which the hypotheses are met. No condition $|\omega|=1$ is assumed, but it holds automatically: taking norms in $UVx=\omega VUx$ with $x\ne0$ gives $|\omega|=1$.

The theorem `eigenvalue_norm_le` is the first of these two inequalities on an arbitrary Hilbert space, of finite or infinite dimension, and for every $\omega$; at $\omega=1$ it reads $|E|\le4$. Behind it stands `expectation_norm_le`, which holds for every vector, eigenvector or not:
$$|\langle x,Hx\rangle|\le\Big(4-\tfrac18|1-\omega|^2\Big)\|x\|^2 .$$
For a normalised state this bounds the mean energy by the same constant.

Two further theorems mark out the hypotheses. By `zero_flux_edges`, the choices $U=V=1$ and $U=V=-1$ give $Hx=4x$ and $Hx=-4x$ for every $x$; these pairs commute, and for them the strict inequality fails whenever a nonzero vector exists, so the hypothesis $\omega\ne1$ cannot be dropped. By `clock_shift_witness`, a pair of $4\times4$ unitary matrices obeys the relation with $\omega=i\neq1$, where the bound is $4-2/8=3.75$.

## Hopping on a square lattice with flux

Take one charged particle on the sites $(m,l)$ of a square lattice, with $m,l$ integers and wave function $\psi(m,l)$. Let $\theta$ be the Aharonov–Bohm phase collected around one plaquette, that is $2\pi$ times the flux per plaquette in units of the flux quantum ($h/e$ for an electron). In a Landau gauge the hops along the two axes are
$$(U\psi)(m,l)=\psi(m-1,l),\qquad (V\psi)(m,l)=e^{-i\theta m}\,\psi(m,l-1).$$
Both are unitary. One finds $(UV\psi)(m,l)=e^{-i\theta(m-1)}\psi(m-1,l-1)$ and $(VU\psi)(m,l)=e^{-i\theta m}\psi(m-1,l-1)$, so $UV=e^{i\theta}VU$. The hypothesis `hc` therefore stands for a uniform flux with $\omega=e^{i\theta}$: the two routes to the diagonal neighbour differ by the enclosed phase. The hypothesis `hω` says that the flux per plaquette is not a whole number of quanta. With these gauge-covariant hops as $U$ and $V$, `hofstadter U V` is, up to sign, the Hofstadter Hamiltonian of the lattice. The theorems take the relation as given; the lattice and the gauge field are not constructed in Lean.

Energies are measured in units of the hopping amplitude, equal in both directions. The tight-binding Hamiltonian is usually written as $-H$, and since the bound concerns $|E|$ the sign is immaterial. With $\omega=e^{i\theta}$ one has $|1-\omega|^2=4\sin^2(\theta/2)$, so the constant is $4-\tfrac12\sin^2(\theta/2)$, unchanged when the field is reversed.

Without flux, $U$ and $V$ act on a Bloch state of momentum $(k_1,k_2)$ as phases, and $E=2\cos k_1+2\cos k_2$. The band edges $\pm4$ sit at $(0,0)$ and $(\pi,\pi)$, which are the $1\times1$ cases of `zero_flux_edges`. At rational flux $\theta=2\pi p/q$, with integers $p$ and $q\ge1$, the magnetic Bloch Hamiltonian is a $q\times q$ matrix of the same form, built from a clock matrix and a cyclic shift, each multiplied by a Bloch phase. Such phases preserve unitarity and the relation, so one constant serves all magnetic Bloch momenta. For non-interacting electrons with nearest-neighbour hopping on the square lattice and no Zeeman term, and for $p/q$ not an integer, so that $\omega\ne1$, this confines all magnetic subbands to an energy window strictly narrower than the zero-field band.

The result concerns only the outer edges of the Hofstadter spectrum and says nothing about the widths of its subbands, its inner gaps or the Chern numbers. The bound is not sharp: the Pauli pair has largest $|E|=2\sqrt2\approx2.83$ against a bound of $3.5$. For small $\theta$ the bound lies only about $\theta^2/8$ below $4$, whereas the edge of the lattice spectrum moves inward by the Landau zero-point energy, about $|\theta|$ in these units. On the infinite lattice the spectrum need not consist of eigenvalues, and there `expectation_norm_le` is the informative statement; the standard identification of the norm of a self-adjoint operator with the supremum of its expectation values would carry the bound to the whole spectrum. That last step, the lattice and Bloch pictures and the Pauli eigenvalues are commentary that no theorem in the file states.

## Energy deficit and the walk around a plaquette

Fix a vector $x$ and set $a=\|Ux-x\|$ and $b=\|Vx-x\|$, the distances by which the two hops move the state.

First, unitarity gives $\|Ux\|=\|x\|$, so
$$a^2=\|Ux\|^2-2\operatorname{Re}\langle Ux,x\rangle+\|x\|^2=2\|x\|^2-2\operatorname{Re}\langle Ux,x\rangle .$$
Since $\langle x,U^\dagger x\rangle=\langle Ux,x\rangle$ and $\langle x,Ux\rangle$ is its complex conjugate, their sum is $2\operatorname{Re}\langle Ux,x\rangle=2\|x\|^2-a^2$. Adding the same identity for $V$,
$$\langle x,Hx\rangle=4\|x\|^2-a^2-b^2 .$$
The expectation is real, and it falls below $4\|x\|^2$ by exactly the squared displacements.

Second, this identifies the upper edge. If $Hx=4x$, the left side is $4\|x\|^2$, so $a^2+b^2=0$ and $Ux=x=Vx$. Conversely, $Ux=x$ gives $U^\dagger x=U^\dagger Ux=x$, likewise for $V$, and the four terms add to $4x$. For $\omega\ne1$ such a vector must vanish, because $UVx=x$ and $\omega VUx=\omega x$ give $(1-\omega)x=0$. This is the mechanism seen in the Pauli pair, where $\sigma_z$ fixes $(1,0)$ and $\sigma_x$ sends it to $(0,1)$.

Third, the same argument is made quantitative. Go from $x$ to $VUx$ through $Vx$, and from $x$ to $UVx$ through $Ux$:
$$VUx-x=V(Ux-x)+(Vx-x),\qquad UVx-x=(Ux-x)+U(Vx-x).$$
Subtracting, and using $UVx=\omega VUx$,
$$(1-\omega)VUx=V(Ux-x)+(Vx-x)-(Ux-x)-U(Vx-x).$$
The left side has norm $|1-\omega|\,\|x\|$. The four terms on the right have norms $a,b,a,b$, so the triangle inequality gives
$$|1-\omega|\,\|x\|\le2(a+b).$$

Fourth, square this and use $(a+b)^2=2(a^2+b^2)-(a-b)^2\le2(a^2+b^2)$ to get $|1-\omega|^2\|x\|^2\le8(a^2+b^2)$. Inserted into the energy identity, this yields
$$\langle x,Hx\rangle\le\Big(4-\tfrac18|1-\omega|^2\Big)\|x\|^2 .$$

Fifth, the pair $(-U,-V)$ is unitary, satisfies $(-U)(-V)=\omega(-V)(-U)$, and has Hamiltonian $-H$. The same inequality for this pair bounds $-\langle x,Hx\rangle$, and the two together bound the absolute value.

Finally, for $Hx=Ex$ one has $\langle x,Hx\rangle=E\|x\|^2$, and dividing by $\|x\|^2>0$ gives $|E|\le4-|1-\omega|^2/8$. For $\omega\ne1$ the subtracted term is positive.

## The same steps in Lean

In `hop_expectation`, `h1` moves the adjoint across the inner product, `h2` is the expansion of $a^2$ by `norm_sub_sq` with $\|Ux\|$ replaced by $\|x\|$, and `Complex.add_conj` turns a number plus its conjugate into twice the real part. Then `energy_deficit` splits $\langle x,Hx\rangle$ into four terms and adds the two identities with `linear_combination h1 + h2`.

The equivalence `band_edge_iff` is the second step, apart from its closing remark about flux. In the forward direction `h'` is the real equation $4\|x\|^2=4\|x\|^2-a^2-b^2$, from which `ha` and `hb` extract $a^2=0$ and $b^2=0$. In the backward direction `aux` is the computation $W^\dagger x=W^\dagger Wx=x$ for a unitary $W$ fixing $x$. It treats only the edge $+4$, needs no commutation relation, and is not used by the later bounds.

In `flux_defect`, `key` is the four-term identity, closed by `module` after $UVx$ has been replaced by $\omega VUx$. The equation `hn` computes the norm of the left side, `t1`, `t2` and `t3` are three uses of the triangle inequality, and `e1`, `e2` remove the unitaries from the norms. In `expectation_re_le`, `hsq` is the squared inequality, and the hint `sq_nonneg (‖U x - x‖ - ‖V x - x‖)` hands `nlinarith` the term $(a-b)^2\ge0$.

The sign flip is `expectation_norm_le`: `hneg`, `hc'` and `hH` state that $(-U,-V)$ is unitary, has the same $\omega$, and gives $-H$. The expectation is written as a real number `r` by way of `energy_deficit`, and `abs_le` reduces the claim to the two one-sided bounds `h1` and `h2`. Then `eigenvalue_norm_le` rewrites the left side as $|E|\,\|x\|^2$ and cancels the positive factor with `le_of_mul_le_mul_right`.

The matrix theorem is a transfer. The map `Matrix.toEuclideanCLM`, named `φ`, sends a matrix to the operator that it defines on `EuclideanSpace ℂ n` and respects sums, products, scalars and adjoints. Hence unitarity (`hu`), the commutation relation (`hc'`) and the form of the Hamiltonian (`hH`) carry over. The wrapper `WithLp.toLp 2` regards the component vector $x$ as an element of that space, where the norm is the Euclidean one that the argument requires. The hypothesis `hω` enters only in `hpos`, the positivity of $|1-\omega|^2$, which gives the strict inequality.

For the four-site example, label basis vectors $e_j$ with $j=0,1,2,3$ as in `Fin 4`, and write $C$ for `clock4` and $S$ for `shift4`. Then $Ce_j=i^{\,j}e_j$ and $Se_j=e_{j+1}$ with the index taken modulo 4. So $CSe_j=i^{\,j+1}e_{j+1}$ while $SCe_j=i^{\,j}e_{j+1}$, and $CS=i\,SC$; the wrap-around at $j=3$ is consistent because $i^4=1$. This is a quarter of a flux quantum per plaquette with both Bloch phases trivial. Lean verifies unitarity and the relation entry by entry with `fin_cases` over the sixteen index pairs, and $i\neq1$ by comparing imaginary parts.
